import Mathlib

/-!
# Regeneration of a clocked comparator latch

After the strobe edge, the latch of a clocked comparator amplifies its differential voltage v towards a final level ±V_m. The model premise is C dv/dt = G v (1 − |v|/V_m), with latch capacitance C and net transconductance G at balance (v = 0). The formulas here are those for v ≥ 0, with voltages divided by V_m.

L = G/C is the regeneration rate constant, and s = v/V_m is the scaled latch voltage, whose rate of change is L s (1 − s). The time since the strobe edge is tt, and yi is the scaled voltage at the strobe edge, v(0)/V_m. The scaled voltage at time tt is ysol, given by the closed form yi exp(L tt) / (1 − yi + yi exp(L tt)).
-/

open Real

namespace RegenerationOfAClockedComparatorLatch

/-- The derivative of the regeneration rate L s (1 − s) with respect to the scaled latch voltage s is L (1 − 2s). -/
theorem deriv_regeneration_rate_wrt_voltage (L s : ℝ) (hL : 0 < L) (hs : 0 < s) :
    deriv (fun s ↦ L * s * (1 - s)) s = L * (1 - 2 * s) := by
  have hder : HasDerivAt (fun s ↦ L * s * (1 - s)) _ s :=
    ((hasDerivAt_id' _).const_mul L).fun_mul ((hasDerivAt_id' _).const_sub 1)
  rw [hder.deriv]
  ring

/-- The closed form for the scaled latch voltage satisfies the regeneration equation: its time derivative is L ysol (1 − ysol). -/
theorem latch_voltage_satisfies_regeneration_equation (L tt yi ysol : ℝ) (hL : 0 < L) (htt : 0 < tt) (hyi : 0 < yi)
    (hne : 1 - yi + yi * exp (L * tt) ≠ 0)
    (eysol : ysol = yi * exp (L * tt) / (1 - yi + yi * exp (L * tt))) :
    deriv (fun tt ↦ yi * exp (L * tt) / (1 - yi + yi * exp (L * tt))) tt = L * ysol * (1 - ysol) := by
  subst eysol
  have hder : HasDerivAt (fun tt ↦ yi * exp (L * tt) / (1 - yi + yi * exp (L * tt))) _ tt :=
    (((hasDerivAt_id' _).const_mul L).exp.const_mul yi).fun_div ((((hasDerivAt_id' _).const_mul L).exp.const_mul yi).const_add (1 - yi)) hne
  rw [hder.deriv]
  field_simp

/-- The derivative of the closed form for the scaled latch voltage at time tt with respect to the initial scaled voltage yi, taken at yi = 0, is exp(L tt). -/
theorem deriv_latch_voltage_wrt_initial_voltage_at_balance (L tt : ℝ) (hL : 0 < L) (htt : 0 < tt) (hne : 1 - 0 + 0 * exp (L * tt) ≠ 0) :
    deriv (fun yi ↦ yi * exp (L * tt) / (1 - yi + yi * exp (L * tt))) 0 = exp (L * tt) := by
  have hder : HasDerivAt (fun yi ↦ yi * exp (L * tt) / (1 - yi + yi * exp (L * tt))) _ 0 :=
    ((hasDerivAt_id' _).mul_const (exp (L * tt))).fun_div (((hasDerivAt_id' _).const_sub 1).fun_add ((hasDerivAt_id' _).mul_const (exp (L * tt)))) (by positivity)
  rw [hder.deriv]
  ring

end RegenerationOfAClockedComparatorLatch
